import Mathlib

/-!
# Precursor-mediated sticking of disilane on partly hydrogenated Si(100)

Disilane hits Si(100) with flux fl and is trapped with probability al. A trapped molecule sits above a site pair and desorbs at rate kd, hops at rate kh or, if both sites are hydrogen-free, dissociates at rate kr. Each pair visited is independently hydrogen-free with probability q; for random hydrogen at constant coverage th, q = (1 − th)². Trapped molecules are dilute; nt is their areal density at time t. Their dissociation probability is P = q·kr·(kd + kh)/(kd·(kr + kd + kh) + q·kr·kh), with fast-hopping limit Pf = q·kr/(kd + q·kr); these formulas are taken as given. Sx = al·Pf is the sticking coefficient for random hydrogen, with Arrhenius rates kd = nd·exp(−ed/x) and kr = nr·exp(−er/x). Here x = k_B·T is the surface's thermal energy; al, the prefactors nd, nr and the barriers ed, er are temperature-independent.
-/

open Real

namespace PrecursorMediatedStickingOfDisilaneOn

/-- For an immobile molecule, kh = 0, the dissociation probability reduces to q·kr/(kd + kr). -/
theorem dissociation_probability_without_hopping (kd kr q : ℝ) (hkd : 0 < kd) (hkr : 0 < kr) (hq : 0 < q)
    (hne : kd * (kr + kd + 0) + q * kr * 0 ≠ 0) :
    q * kr * (kd + 0) / (kd * (kr + kd + 0) + q * kr * 0) = q * kr / (kd + kr) := by
  field_simp
  ring

/-- The derivative of the dissociation probability with respect to the hopping rate kh is q·(1 − q)·kr²·kd/(kd·(kr + kd + kh) + q·kr·kh)². -/
theorem dissociation_probability_deriv_hopping_rate (kd kr kh q : ℝ) (hkd : 0 < kd) (hkr : 0 < kr) (hkh : 0 < kh) (hq : 0 < q) :
    deriv (fun kh ↦ q * kr * (kd + kh) / (kd * (kr + kd + kh) + q * kr * kh)) kh = q * (1 - q) * kr ^ 2 * kd / (kd * (kr + kd + kh) + q * kr * kh) ^ 2 := by
  have hder : HasDerivAt (fun kh ↦ q * kr * (kd + kh) / (kd * (kr + kd + kh) + q * kr * kh)) _ kh :=
    (((hasDerivAt_id' _).const_add kd).const_mul (q * kr)).fun_div ((((hasDerivAt_id' _).const_add (kr + kd)).const_mul kd).fun_add ((hasDerivAt_id' _).const_mul (q * kr))) (by positivity)
  rw [hder.deriv]
  ring

/-- The relative deviation 1 − P/Pf of the dissociation probability from its fast-hopping value equals (1 − q)·kd·kr/(kd·(kr + kd + kh) + q·kr·kh). -/
theorem relative_deviation_from_fast_hopping (kd kr kh q P Pf : ℝ) (hkd : 0 < kd) (hkr : 0 < kr) (hkh : 0 < kh) (hq : 0 < q)
    (eP : P = q * kr * (kd + kh) / (kd * (kr + kd + kh) + q * kr * kh))
    (ePf : Pf = q * kr / (kd + q * kr)) :
    1 - P / Pf = (1 - q) * kd * kr / (kd * (kr + kd + kh) + q * kr * kh) := by
  subst ePf eP
  field_simp
  ring

/-- For t > 0, the density nt = al·fl·(1 − exp(−(kd + q·kr)·t))/(kd + q·kr) satisfies the fast-hopping balance: its time derivative is the trapped flux al·fl minus the loss (kd + q·kr)·nt by desorption and dissociation. -/
theorem precursor_density_satisfies_balance_equation (kd kr q al fl t nt : ℝ) (hkd : 0 < kd) (hkr : 0 < kr) (hq : 0 < q) (hal : 0 < al)
    (hfl : 0 < fl) (ht : 0 < t)
    (ent : nt = al * fl / (kd + q * kr) * (1 - exp ((-(kd + q * kr)) * t))) :
    deriv (fun t ↦ al * fl / (kd + q * kr) * (1 - exp ((-(kd + q * kr)) * t))) t = al * fl - (kd + q * kr) * nt := by
  subst ent
  have hder : HasDerivAt (fun t ↦ al * fl / (kd + q * kr) * (1 - exp ((-(kd + q * kr)) * t))) _ t :=
    (((hasDerivAt_id' _).const_mul (-(kd + q * kr))).exp.const_sub 1).const_mul (al * fl / (kd + q * kr))
  rw [hder.deriv]
  field_simp
  ring

/-- The fast-hopping dissociation probability Pf, divided by its clean-surface value s = kr/(kd + kr), equals q/(1 − s·(1 − q)). -/
theorem fast_hopping_probability_relative_to_clean_surface (kd kr q Pf : ℝ) (hkd : 0 < kd) (hkr : 0 < kr) (hq : 0 < q)
    (hne : 1 - kr / (kd + kr) * (1 - q) ≠ 0) (ePf : Pf = q * kr / (kd + q * kr)) :
    Pf * (kd + kr) / kr = q / (1 - kr / (kd + kr) * (1 - q)) := by
  subst ePf
  grind

/-- At fixed hydrogen coverage and with Arrhenius rates, the derivative of the fast-hopping sticking coefficient Sx with respect to the thermal energy x = k_B·T is −((ed − er)/x²)·Sx·(1 − Sx/al). -/
theorem sticking_coefficient_deriv_thermal_energy (al x nd nr ed er th Sx : ℝ) (hal : 0 < al) (hx : 0 < x) (hnd : 0 < nd) (hnr : 0 < nr)
    (hed : 0 < ed) (her : 0 < er) (hth : 0 < th)
    (hne : nd * exp ((-ed) / x) + (1 - th) ^ 2 * nr * exp ((-er) / x) ≠ 0)
    (eSx : Sx = al * (1 - th) ^ 2 * nr * exp ((-er) / x) / (nd * exp ((-ed) / x) + (1 - th) ^ 2 * nr * exp ((-er) / x))) :
    deriv (fun x ↦ al * (1 - th) ^ 2 * nr * exp ((-er) / x) / (nd * exp ((-ed) / x) + (1 - th) ^ 2 * nr * exp ((-er) / x))) x = (-(ed - er)) / x ^ 2 * Sx * (1 - Sx / al) := by
  subst eSx
  have hder : HasDerivAt (fun x ↦ al * (1 - th) ^ 2 * nr * exp ((-er) / x) / (nd * exp ((-ed) / x) + (1 - th) ^ 2 * nr * exp ((-er) / x))) _ x :=
    (((hasDerivAt_const _ (-er)).fun_div (hasDerivAt_id' _) (by positivity)).exp.const_mul (al * (1 - th) ^ 2 * nr)).fun_div ((((hasDerivAt_const _ (-ed)).fun_div (hasDerivAt_id' _) (by positivity)).exp.const_mul nd).fun_add (((hasDerivAt_const _ (-er)).fun_div (hasDerivAt_id' _) (by positivity)).exp.const_mul ((1 - th) ^ 2 * nr))) hne
  rw [hder.deriv]
  field_simp
  ring

end PrecursorMediatedStickingOfDisilaneOn
